import Mathlib

/-!
# Resistance of a uniformly fed FinFET source pillar with one or two end contacts

A FinFET source is modelled as a pillar of constant resistivity and cross-section. It receives a steady current uniformly along its height and releases it through a front contact alone or through front and backside contacts. The voltage is uniform over each cross-section, and the contact metal is at zero potential.

The symbol s is the height above the backside face divided by the pillar height, and r is the end-to-end resistance of the pillar (resistivity times height divided by cross-sectional area). The resistances of the front and backside contact interfaces are rf and rb, and bs is the fraction of the total current that leaves through the backside. For two equal interfaces, x is the resistance of one interface divided by r. Voltages are given per unit of total current, and dissipated power per square of the total current.
-/

open Real

namespace ResistanceOfAUniformlyFedFinfet

/-- The voltage profile r(1 − s²)/2, for a front contact alone without interface resistance, has the derivative −r·s with respect to s. This is Ohm's law for an upward current that is the fraction s of the total. -/
theorem deriv_voltage_front_contact (s r : ℝ) (hs : 0 < s) (hr : 0 < r) :
    deriv (fun s ↦ r * (1 - s ^ 2) / 2) s = (-r) * s := by
  have hder : HasDerivAt (fun s ↦ r * (1 - s ^ 2) / 2) _ s :=
    ((((hasDerivAt_id' _).fun_pow 2).const_sub 1).const_mul r).div_const 2
  rw [hder.deriv]
  ring

/-- The voltage profile r·s(1 − s)/2, for two contacts without interface resistance, has the derivative −r(s − 1/2) with respect to s. This is Ohm's law for an upward current that is s − 1/2 times the total. -/
theorem deriv_voltage_two_contacts (s r : ℝ) (hs : 0 < s) (hr : 0 < r) :
    deriv (fun s ↦ r * s * (1 - s) / 2) s = (-r) * (s - 1 / 2) := by
  have hder : HasDerivAt (fun s ↦ r * s * (1 - s) / 2) _ s :=
    (((hasDerivAt_id' _).const_mul r).fun_mul ((hasDerivAt_id' _).const_sub 1)).div_const 2
  rw [hder.deriv]
  ring

/-- If the backside fraction of the current is (rf + r/2)/(rf + rb + r), the voltage drop at the front interface minus that at the backside interface equals the voltage difference r(bs − 1/2) between the front and backside ends of the pillar. -/
theorem backside_fraction_balances_voltages (r rf rb bs : ℝ) (hr : 0 < r) (hrf : 0 < rf) (hrb : 0 < rb)
    (ebs : bs = (rf + r / 2) / (rf + rb + r)) :
    (1 - bs) * rf - bs * rb = r * (bs - 1 / 2) := by
  subst ebs
  field_simp
  ring

/-- With the backside fraction (rf + r/2)/(rf + rb + r), the dissipation terms of the pillar and both interfaces add up to the total resistance r/3 + rf − (rf + r/2)²/(rf + rb + r). -/
theorem total_resistance_two_contacts (r rf rb bs : ℝ) (hr : 0 < r) (hrf : 0 < rf) (hrb : 0 < rb)
    (ebs : bs = (rf + r / 2) / (rf + rb + r)) :
    r * (1 / 3 - bs + bs ^ 2) + (1 - bs) ^ 2 * rf + bs ^ 2 * rb = r / 3 + rf - (rf + r / 2) ^ 2 / (rf + rb + r) := by
  subst ebs
  field_simp
  ring

/-- For equal interfaces, the total resistance with the front contact alone, (1/3 + x)·r, divided by that with both contacts, (1/12 + x/2)·r, is 2 + 2/(1 + 6x). -/
theorem resistance_ratio_equal_interfaces (x : ℝ) (hx : 0 < x) :
    (1 / 3 + x) / (1 / 12 + x / 2) = 2 + 2 / (1 + 6 * x) := by
  field_simp
  ring

end ResistanceOfAUniformlyFedFinfet
